import Mathlib

/-!
# Diffuse-layer capacitance and apparent transfer coefficient in ion discharge

An ion is reduced at a flat electrode from the outer Helmholtz plane, in a first-order, one-electron rate-determining step. The diffuse layer is in equilibrium and consists of point charges of a 1:1 electrolyte; the compact layer has a constant capacitance. All capacitances are per area.

In the first theorem, w is the potential of the outer Helmholtz plane against the bulk solution, here positive, v is RT/F, and K1 is the diffuse-layer capacitance at w = 0.

In the second theorem, K1 is instead the compact-layer capacitance and K2 the diffuse-layer capacitance at the given electrode potential E. There z is the ion's signed charge number and a the transfer coefficient of the step. The apparent transfer coefficient is −(RT/F)·d ln|i|/dE, with i the current, at fixed ion concentration outside the diffuse layer.
-/

open Real

namespace DiffuseLayerCapacitanceAndApparentTransfer

/-- The derivative of the metal's charge per area, 2·K1·v·sinh(w/(2v)), with respect to the potential w is the diffuse-layer capacitance K1·cosh(w/(2v)). -/
theorem deriv_surface_charge_eq_diffuse_capacitance (w K1 v : ℝ) (hw : 0 < w) (hK1 : 0 < K1) (hv : 0 < v) :
    deriv (fun w ↦ 2 * K1 * v * sinh (w / (2 * v))) w = K1 * cosh (w / (2 * v)) := by
  have hder : HasDerivAt (fun w ↦ 2 * K1 * v * sinh (w / (2 * v))) _ w :=
    ((hasDerivAt_id' _).div_const (2 * v)).sinh.const_mul (2 * K1 * v)
  rw [hder.deriv]
  field_simp

/-- The apparent transfer coefficient a + (z − a)·K1/(K1 + K2) equals the mean of z and a, weighted with the compact-layer capacitance K1 and the diffuse-layer capacitance K2 respectively. -/
theorem apparent_transfer_coefficient_eq_weighted_mean (z a K1 K2 : ℝ) (ha : 0 < a) (hK1 : 0 < K1) (hK2 : 0 < K2) :
    a + (z - a) * K1 / (K1 + K2) = (z * K1 + a * K2) / (K1 + K2) := by
  field_simp
  ring

end DiffuseLayerCapacitanceAndApparentTransfer
